import Mathlib

/-!
# Electrostatic shielding by a hollow dielectric sphere

A spherical shell with inner radius a and outer radius b is placed in a static, uniform applied field. The shell is linear, isotropic and homogeneous, there is no free charge, and one common medium (or vacuum) fills the hole and the exterior. The permittivity of the shell divided by that of this medium is k. The field in the hole divided by the applied field is s, and its boundary-value solution s = 9k/((2k + 1)(k + 2) − 2(a/b)³(k − 1)²) is taken as given. The wall fraction w = 1 − (a/b)³ is the share of the outer sphere's volume occupied by the shell, and y = (a/b)³ is the share occupied by the hole. The contrast strength is q = 2(k − 1)²/(9k). Further, u = 1/k and lam = w·k, and sj is the field ratio written in terms of lam and u.
-/

open Real

namespace ElectrostaticShieldingByAHollowDielectric

/-- The product (2k + 1)(k + 2) in the denominator of the field ratio is the sum of 9k and 2(k − 1)². -/
theorem permittivity_product_eq_contrast_split (k : ℝ) (hk : 0 < k) :
    (2 * k + 1) * (k + 2) = 9 * k + 2 * (k - 1) ^ 2 := by
  ring

/-- The field ratio equals 1/(1 + w·K), where w is the wall fraction and K = 2(k − 1)²/(9k) is the contrast strength. -/
theorem field_ratio_eq_inv_one_add_wall_fraction_mul_contrast (k w s : ℝ) (hk : 0 < k) (hw : 0 < w)
    (hne : (2 * k + 1) * (k + 2) - 2 * (1 - w) * (k - 1) ^ 2 ≠ 0)
    (hne1 : 1 + w * 2 * (k - 1) ^ 2 / (9 * k) ≠ 0)
    (es : s = 9 * k / ((2 * k + 1) * (k + 2) - 2 * (1 - w) * (k - 1) ^ 2)) :
    s = 1 / (1 + w * 2 * (k - 1) ^ 2 / (9 * k)) := by
  subst es
  grind

/-- At the same wall fraction, shells with relative permittivities k and 1/k have the same ratio of hole field to applied field. -/
theorem field_ratio_invariant_under_inverse_permittivity (k w s : ℝ) (hk : 0 < k) (hw : 0 < w)
    (hne : (2 * k + 1) * (k + 2) - 2 * (1 - w) * (k - 1) ^ 2 ≠ 0)
    (hne1 : (2 * (1 / k) + 1) * (1 / k + 2) - 2 * (1 - w) * (1 / k - 1) ^ 2 ≠ 0)
    (es : s = 9 * k / ((2 * k + 1) * (k + 2) - 2 * (1 - w) * (k - 1) ^ 2)) :
    9 * (1 / k) / ((2 * (1 / k) + 1) * (1 / k + 2) - 2 * (1 - w) * (1 / k - 1) ^ 2) = s := by
  subst es
  field_simp
  ring

/-- Written with lam, the product of wall fraction and relative permittivity, and u, the inverse relative permittivity, the field ratio is 1/(1 + 2·lam·(1 − u)²/9). -/
theorem field_ratio_in_terms_of_wall_fraction_times_permittivity (lam u sj : ℝ) (hlam : 0 < lam) (hu : 0 < u) (hne : 1 + 2 * lam * (1 - u) ^ 2 / 9 ≠ 0)
    (hne1 : (2 * (1 / u) + 1) * (1 / u + 2) - 2 * (1 - lam * u) * (1 / u - 1) ^ 2 ≠ 0)
    (esj : sj = 1 / (1 + 2 * lam * (1 - u) ^ 2 / 9)) :
    9 * (1 / u) / ((2 * (1 / u) + 1) * (1 / u + 2) - 2 * (1 - lam * u) * (1 / u - 1) ^ 2) = sj := by
  subst esj
  grind

/-- The field ratio at hole volume fraction y equals its value at y = 0, which is 1/(1 + q), divided by 1 − q·y/(1 + q). -/
theorem field_ratio_factors_out_zero_hole_value (q y : ℝ) (hq : 0 < q) (hy : 0 < y) (hne : 1 + q * (1 - y) ≠ 0)
    (hne1 : 1 - q * y / (1 + q) ≠ 0) :
    1 / (1 + q * (1 - y)) = 1 / (1 + q) / (1 - q * y / (1 + q)) := by
  grind

/-- The field ratio at wall fraction one is the product of the factor 3/(k + 2) from the outer boundary and the factor 3k/(2k + 1) from the inner boundary. -/
theorem zero_hole_field_ratio_eq_product_of_boundary_factors (k : ℝ) (hk : 0 < k) (hne : 1 + 2 * (k - 1) ^ 2 / (9 * k) ≠ 0) :
    1 / (1 + 2 * (k - 1) ^ 2 / (9 * k)) = 3 / (k + 2) * (3 * k / (2 * k + 1)) := by
  field_simp
  ring

end ElectrostaticShieldingByAHollowDielectric
